import Mathlib

/-!
# Spin-orbit levels of an ns np triplet: plain and weighted means

Spin-orbit coupling ζ L·s₁, with L and s₁ the p electron's orbital angular momentum and spin in units of ħ, splits the ³P term of an ns np configuration into levels J = 0, 1, 2, each holding 2J + 1 states. To first order in ζ over the singlet-triplet gap, level J shifts from the spin-free triplet energy by (ζ/4)[J(J + 1) − 4]. The coupling has zero trace over the nine states, so the mean weighted by 1, 3, 5 equals the spin-free energy. Equating the plain mean to that energy instead gives the wrong shifts −2ζ/3, −ζ/6, 5ζ/6.

The symbol zs is the spin-orbit constant ζ. In the interval rule, x stands for J; in the two means, x is the energy of the J = 0 level. The symbols ea, eb, ec are the energies for J = 0, 1, 2. All variables are positive reals.
-/

open Real

namespace SpinOrbitLevelsOfAnNs

/-- The first-order shifts (ζ/4)[J(J + 1) − 4] at J = x and at J = x − 1 differ by ζx/2. -/
theorem lande_interval_rule (x zs : ℝ) (hx : 0 < x) (hzs : 0 < zs) :
    zs / 4 * (x * (x + 1) - 4 - ((x - 1) * x - 4)) = zs * x / 2 := by
  ring

/-- The plain mean of the three levels x, x + ζ/2 and x + 3ζ/2 is x + 2ζ/3. -/
theorem plain_mean_of_triplet_levels (x zs : ℝ) (hx : 0 < x) (hzs : 0 < zs) :
    (x + (x + zs / 2) + (x + 3 * zs / 2)) / 3 = x + 2 * zs / 3 := by
  ring

/-- The wrong shifts −2ζ/3, −ζ/6 and 5ζ/6, counted with their 1, 3 and 5 states, sum to 3ζ. -/
theorem wrong_shifts_sum_to_three_zeta (zs : ℝ) (hzs : 0 < zs) :
    (-2) * zs / 3 + 3 * ((-zs) / 6) + 5 * (5 * zs / 6) = 3 * zs := by
  ring

/-- For level energies ea, eb and ec, the mean weighted by 1, 3 and 5 states minus the plain mean is 2/9 of the span ec − ea from J = 0 to J = 2. -/
theorem weighted_minus_plain_mean_eq_two_ninths_span (ea eb ec : ℝ) (hea : 0 < ea) (heb : 0 < eb) (hec : 0 < ec) :
    (ea + 3 * eb + 5 * ec) / 9 - (ea + eb + ec) / 3 = 2 / 9 * (ec - ea) := by
  ring

/-- The mean of the levels x, x + ζ/2 and x + 3ζ/2, weighted by their 1, 3 and 5 states, is x + ζ. -/
theorem weighted_mean_of_triplet_levels (x zs : ℝ) (hx : 0 < x) (hzs : 0 < zs) :
    (x + 3 * (x + zs / 2) + 5 * (x + 3 * zs / 2)) / 9 = x + zs := by
  ring

end SpinOrbitLevelsOfAnNs
